import Mathlib

/-!
# All-pass ring resonator: power transmission and coupling identities

An all-pass ring resonator is a waveguide loop joined to a bus waveguide by a lossless point coupler; the light is monochromatic, steady, single-mode and unreflected. Here t is the amplitude self-coupling, 1−t² the power cross-coupling per pass, a the factor by which one round trip multiplies the amplitude's modulus, and p the round-trip phase (p = 0 is a resonance, p = π lies midway between resonances).

These expressions are taken as given: the denominator Den = 1 − 2at cos p + a²t²; the fraction of incident power continuing along the bus, T = (a² − 2at cos p + t²)/Den; the ring power just after the coupler divided by the incident power, Gain = (1−t²)/Den; and the resonant amplitude transmission (t−a)/(1−at). The number r > 0 is a chosen bound on that amplitude's modulus. Denominators are assumed nonzero.
-/

open Real

namespace AllPassRingResonatorPowerTransmission

/-- The fraction of incident power missing from the bus, 1 − T, equals (1 − a²)(1 − t²)/Den. -/
theorem one_sub_transmission_factorises (a t p Den T : ℝ) (ha : 0 < a) (ht : 0 < t) (hne : Den ≠ 0)
    (eDen : Den = 1 - 2 * a * t * cos p + a ^ 2 * t ^ 2)
    (eT : T = (a ^ 2 - 2 * a * t * cos p + t ^ 2) / Den) :
    1 - T = (1 - a ^ 2) * (1 - t ^ 2) / Den := by
  subst eT eDen
  grind

/-- For a lossless ring, a = 1, the power transmission is 1 at every round-trip phase at which the denominator is nonzero. -/
theorem lossless_ring_transmission_eq_one (t p : ℝ) (ht : 0 < t) (hne : 1 - 2 * 1 * t * cos p + 1 ^ 2 * t ^ 2 ≠ 0) :
    (1 ^ 2 - 2 * 1 * t * cos p + t ^ 2) / (1 - 2 * 1 * t * cos p + 1 ^ 2 * t ^ 2) = 1 := by
  grind

/-- The fraction of incident power missing from the bus equals the fraction 1 − a² lost in one round trip times the relative circulating power Gain. -/
theorem missing_power_eq_round_trip_loss_mul_gain (a t p Den Gain T : ℝ) (ha : 0 < a) (ht : 0 < t) (hne : Den ≠ 0)
    (eDen : Den = 1 - 2 * a * t * cos p + a ^ 2 * t ^ 2) (eGain : Gain = (1 - t ^ 2) / Den)
    (eT : T = (a ^ 2 - 2 * a * t * cos p + t ^ 2) / Den) :
    1 - T = (1 - a ^ 2) * Gain := by
  subst eT eGain eDen
  grind

/-- On resonance, at p = 0, the power transmission is (t − a)²/(1 − at)². -/
theorem transmission_on_resonance (a t : ℝ) (ha : 0 < a) (ht : 0 < t) (hne : 1 - 2 * a * t * cos 0 + a ^ 2 * t ^ 2 ≠ 0)
    (hne1 : (1 - a * t) ^ 2 ≠ 0) :
    (a ^ 2 - 2 * a * t * cos 0 + t ^ 2) / (1 - 2 * a * t * cos 0 + a ^ 2 * t ^ 2) = (t - a) ^ 2 / (1 - a * t) ^ 2 := by
  simp
  ring

/-- Midway between resonances, at p = π, the power transmission is (t + a)²/(1 + at)². -/
theorem transmission_midway_between_resonances (a t : ℝ) (ha : 0 < a) (ht : 0 < t) (hne : 1 - 2 * a * t * cos π + a ^ 2 * t ^ 2 ≠ 0) :
    (a ^ 2 - 2 * a * t * cos π + t ^ 2) / (1 - 2 * a * t * cos π + a ^ 2 * t ^ 2) = (t + a) ^ 2 / (1 + a * t) ^ 2 := by
  simp
  ring

/-- At fixed a, the derivative of the resonant amplitude transmission (t − a)/(1 − at) with respect to the self-coupling t is (1 − a²)/(1 − at)². -/
theorem deriv_resonant_amplitude_wrt_self_coupling (a t : ℝ) (ha : 0 < a) (ht : 0 < t) (hne : 1 - a * t ≠ 0) (hne1 : (1 - a * t) ^ 2 ≠ 0) :
    deriv (fun t ↦ (t - a) / (1 - a * t)) t = (1 - a ^ 2) / (1 - a * t) ^ 2 := by
  have hder : HasDerivAt (fun t ↦ (t - a) / (1 - a * t)) _ t :=
    ((hasDerivAt_id' _).sub_const a).fun_div (((hasDerivAt_id' _).const_mul a).const_sub 1) hne
  rw [hder.deriv]
  ring

/-- At the self-coupling t = (a − r)/(1 − ar), the resonant amplitude transmission equals −r. -/
theorem resonant_amplitude_eq_neg_r_at_lower_self_coupling (a r : ℝ) (ha : 0 < a) (hr : 0 < r) (hne : 1 - a * ((a - r) / (1 - a * r)) ≠ 0)
    (hne1 : 1 - a * r ≠ 0) :
    ((a - r) / (1 - a * r) - a) / (1 - a * ((a - r) / (1 - a * r))) = -r := by
  grind

/-- At the self-coupling t = (a + r)/(1 + ar), the power cross-coupling 1 − t² equals (1 − a²)(1 − r²)/(1 + ar)². -/
theorem power_cross_coupling_at_upper_self_coupling (a r : ℝ) (ha : 0 < a) (hr : 0 < r) :
    1 - ((a + r) / (1 + a * r)) ^ 2 = (1 - a ^ 2) * (1 - r ^ 2) / (1 + a * r) ^ 2 := by
  field_simp
  ring

/-- At the self-coupling t = (a − r)/(1 − ar), the power cross-coupling 1 − t² equals (1 − a²)(1 − r²)/(1 − ar)². -/
theorem power_cross_coupling_at_lower_self_coupling (a r : ℝ) (ha : 0 < a) (hr : 0 < r) (hne : 1 - a * r ≠ 0) (hne1 : (1 - a * r) ^ 2 ≠ 0) :
    1 - ((a - r) / (1 - a * r)) ^ 2 = (1 - a ^ 2) * (1 - r ^ 2) / (1 - a * r) ^ 2 := by
  field_simp
  ring

end AllPassRingResonatorPowerTransmission
